import Mathlib

/-!
# Impurity trapping during a dissociative halogen dose

A surface of equivalent sites is dosed with a halogen X₂, which fills two sites per molecule, and an atomic impurity, which fills one. Fluxes are constant, filling is irreversible without replacement or etching, and bare sites are randomly mixed. The bare fraction u of all sites, initially u₀, then obeys du/dt = −k u² − q u, where k u² is the rate of site consumption by halogen and q u that by the impurity.

In the theorems, rho = q/(k u₀) is the rate ratio, tau = k u₀ t is the dimensionless dose time, and wt is u/u₀ at time tau. The variable y stands for exp(−rho·tau). The impurity's share of the initially bare sites is S = rho·ln(1 + (1 − y)/rho).
-/

open Real

namespace ImpurityTrappingDuringADissociativeHalogen

/-- The closed form ρ/((1 + ρ)e^(ρτ) − 1) for the scaled bare fraction w satisfies the rate equation dw/dτ = −w² − ρw at every positive time. -/
theorem bare_fraction_satisfies_rate_equation (rho tau wt : ℝ) (hrho : 0 < rho) (htau : 0 < tau)
    (hne : (1 + rho) * exp (rho * tau) - 1 ≠ 0)
    (ewt : wt = rho / ((1 + rho) * exp (rho * tau) - 1)) :
    deriv (fun tau ↦ rho / ((1 + rho) * exp (rho * tau) - 1)) tau = (-wt ^ 2) - rho * wt := by
  subst ewt
  have hder : HasDerivAt (fun tau ↦ rho / ((1 + rho) * exp (rho * tau) - 1)) _ tau :=
    (hasDerivAt_const _ rho).fun_div ((((hasDerivAt_id' _).const_mul rho).exp.const_mul (1 + rho)).sub_const 1) hne
  rw [hder.deriv]
  field_simp
  ring

/-- The derivative of −S with respect to y = e^(−ρτ), taken at the late-time limit y = 0, is ρ/(1 + ρ). -/
theorem neg_impurity_share_slope_at_late_time_limit (rho : ℝ) (hrho : 0 < rho) :
    deriv (fun y ↦ (-rho) * log (1 + (1 - y) / rho)) 0 = rho / (1 + rho) := by
  have hder : HasDerivAt (fun y ↦ (-rho) * log (1 + (1 - y) / rho)) _ 0 :=
    (((((hasDerivAt_id' _).const_sub 1).div_const rho).const_add 1).log (by positivity)).const_mul (-rho)
  rw [hder.deriv]
  field_simp
  ring

end ImpurityTrappingDuringADissociativeHalogen
